import Mathlib

/-!
# Curvatures at stationary points of the Bain path

A crystal of one element with a body-centred tetragonal lattice (cell edges a, a, c) is deformed homogeneously at fixed volume per atom. The coordinate along this path is x = ln(c/a), and E is the static energy per atom. A slope E′ and a curvature E″ are the first and second derivatives of E with respect to x. The body-centred cubic (bcc) structure lies at x = 0 and the face-centred cubic (fcc) structure at x = L, where L = ln √2.

Two forms of the slope are considered. The first is the example E′ = x²(L − x)². The second belongs to an energy assumed cubic in x between two neighbouring stationary points: E′ = k·s·(s − Lam), where s is the distance in x from the first point, Lam is the separation of the two points in x, and k is a constant, here positive.
-/

open Real

namespace CurvaturesAtStationaryPointsOfThe

/-- For the example slope E′ = x²(L − x)², the curvature of the energy vanishes at the bcc point x = 0. -/
theorem example_curvature_zero_at_bcc (L : ℝ) (hL : 0 < L) :
    deriv (fun x ↦ x ^ 2 * (L - x) ^ 2) 0 = 0 := by
  have hder : HasDerivAt (fun x ↦ x ^ 2 * (L - x) ^ 2) _ 0 :=
    ((hasDerivAt_id' _).fun_pow 2).fun_mul (((hasDerivAt_id' _).const_sub L).fun_pow 2)
  rw [hder.deriv]
  ring

/-- For the example slope E′ = x²(L − x)², the curvature of the energy vanishes at the fcc point x = L. -/
theorem example_curvature_zero_at_fcc (L : ℝ) (hL : 0 < L) :
    deriv (fun x ↦ x ^ 2 * (L - x) ^ 2) L = 0 := by
  have hder : HasDerivAt (fun x ↦ x ^ 2 * (L - x) ^ 2) _ L :=
    ((hasDerivAt_id' _).fun_pow 2).fun_mul (((hasDerivAt_id' _).const_sub L).fun_pow 2)
  rw [hder.deriv]
  ring

/-- For the cubic energy with slope E′ = k·s·(s − Lam), the curvature at the second stationary point, s = Lam, is the negative of the curvature at the first, s = 0. -/
theorem cubic_energy_end_curvatures_opposite (Lam k : ℝ) (hLam : 0 < Lam) (hk : 0 < k) :
    deriv (fun s ↦ k * s * (s - Lam)) Lam = -deriv (fun s ↦ k * s * (s - Lam)) 0 := by
  have hder1 : HasDerivAt (fun s ↦ k * s * (s - Lam)) _ Lam :=
    ((hasDerivAt_id' _).const_mul k).fun_mul ((hasDerivAt_id' _).sub_const Lam)
  have hder2 : HasDerivAt (fun s ↦ k * s * (s - Lam)) _ 0 :=
    ((hasDerivAt_id' _).const_mul k).fun_mul ((hasDerivAt_id' _).sub_const Lam)
  rw [hder1.deriv, hder2.deriv]
  ring

end CurvaturesAtStationaryPointsOfThe
